import Mathlib

/-!
# Reflection from a point scatterer in a waveguide, and the trap energy of two atoms

A particle of mass m in a waveguide meets a point scatterer of strength γ. Three transverse modes are kept: mode 1 is open with wave number k; modes 2 and 3 are closed with decay constants q2 and q3. The mode functions have moduli c1, c2, c3 at the scatterer, and w = 2mγ/ħ², so the couplings are g₁ = w·c1², g₂ = w·c2², g₃ = w·c3². With Cf = g₂/(2·q2) + g₃/(2·q3) and uf = g₁/(2k), the reflection probability is taken as given: Rf = uf²/((1 + Cf)² + uf²).

The relative motion of two atoms with a contact interaction in a harmonic guide is such a problem. Each atom has mass M and transverse angular trap frequency ω. Along one transverse direction, with positions y₁ and y₂, Yc = (y₁ + y₂)/2 is the centre-of-mass coordinate and yr = y₁ − y₂ the relative coordinate.
-/

open Real

namespace ReflectionFromAPointScattererIn

/-- With one open and two closed modes, the reflection probability equals (g₁·q2/k)² / ([g₂ + 2·q2·(1 + B)]² + (g₁·q2/k)²), where B = g₃/(2·q3) is the contribution of mode 3 to Cf. The denominators of both forms of Rf are assumed nonzero. -/
theorem reflection_probability_with_second_mode_decay_constant_cleared (k q2 q3 c1 c2 c3 w Cf uf Rf : ℝ) (hk : 0 < k) (hq2 : 0 < q2) (hq3 : 0 < q3)
    (hc1 : 0 < c1) (hc2 : 0 < c2) (hc3 : 0 < c3) (hne : (1 + Cf) ^ 2 + uf ^ 2 ≠ 0)
    (hne1 : (w * c2 ^ 2 + 2 * q2 * (1 + w * c3 ^ 2 / (2 * q3))) ^ 2 + (w * c1 ^ 2 * q2 / k) ^ 2 ≠ 0)
    (eCf : Cf = w * c2 ^ 2 / (2 * q2) + w * c3 ^ 2 / (2 * q3))
    (euf : uf = w * c1 ^ 2 / (2 * k)) (eRf : Rf = uf ^ 2 / ((1 + Cf) ^ 2 + uf ^ 2)) :
    Rf = (w * c1 ^ 2 * q2 / k) ^ 2 / ((w * c2 ^ 2 + 2 * q2 * (1 + w * c3 ^ 2 / (2 * q3))) ^ 2 + (w * c1 ^ 2 * q2 / k) ^ 2) := by
  subst eRf euf eCf
  field_simp
  ring

/-- Along one transverse direction, the harmonic trap energy of two atoms at Yc + yr/2 and Yc − yr/2, divided by Mω², is the sum of a centre-of-mass term Yc² and a relative term yr²/4. -/
theorem trap_energy_splits_into_centre_of_mass_and_relative_parts (Yc yr : ℝ) :
    ((Yc + yr / 2) ^ 2 + (Yc - yr / 2) ^ 2) / 2 = Yc ^ 2 + yr ^ 2 / 4 := by
  ring

end ReflectionFromAPointScattererIn
